import Mathlib

/-!
# The two-pole propagator of the Hubbard model at zero hopping

A Hubbard lattice has one orbital per site, with site energy ep and repulsion uu between two electrons on the same site. For an electron of given spin, f is the mean filling per site of the opposite spin. The following are taken as premises. Without hopping, repeated commutators of the annihilation operator with the Hamiltonian close on two operators, and the one-electron propagator at energy x is G = (x − ep − uu(1 − f)) / ((x − ep)(x − ep − uu)). The self-energy Σ is defined by G = 1/(x − ep − Σ). At zero hopping, the second moment obtained from the double commutator is ep² + 2·uu·f·ep + uu²·f. The theorems are algebraic identities for these expressions, stated for real, positive x, ep, uu and f. The energy x is not measured from ep or from a chemical potential.
-/

open Real

namespace TheTwoPolePropagatorOfThe

/-- Away from its poles, the zero-hopping propagator (x − ep − uu(1 − f)) / ((x − ep)(x − ep − uu)) is the sum of a pole at ep with weight 1 − f and a pole at ep + uu with weight f. -/
theorem propagator_eq_sum_of_two_poles (x ep uu f : ℝ) (hx : 0 < x) (hep : 0 < ep) (huu : 0 < uu) (hf : 0 < f)
    (hne : (x - ep) * (x - ep - uu) ≠ 0) (hne1 : x - ep ≠ 0) (hne2 : x - ep - uu ≠ 0) :
    (x - ep - uu * (1 - f)) / ((x - ep) * (x - ep - uu)) = (1 - f) / (x - ep) + f / (x - ep - uu) := by
  field_simp
  ring

/-- The squares of the pole energies ep and ep + uu, weighted with 1 − f and f, add up to ep² + 2·uu·f·ep + uu²·f, the second moment at zero hopping. -/
theorem second_moment_of_two_poles (ep uu f : ℝ) (hep : 0 < ep) (huu : 0 < uu) (hf : 0 < f) :
    (1 - f) * ep ^ 2 + f * (ep + uu) ^ 2 = ep ^ 2 + 2 * uu * f * ep + uu ^ 2 * f := by
  ring

/-- With the self-energy Σ = uu·f + uu²·f(1 − f)/(x − ep − uu(1 − f)), the propagator 1/(x − ep − Σ) equals the two-pole form (1 − f)/(x − ep) + f/(x − ep − uu), provided no denominator vanishes. -/
theorem self_energy_form_eq_sum_of_two_poles (x ep uu f : ℝ) (hx : 0 < x) (hep : 0 < ep) (huu : 0 < uu) (hf : 0 < f)
    (hne : x - ep - uu * f - uu ^ 2 * f * (1 - f) / (x - ep - uu * (1 - f)) ≠ 0)
    (hne1 : x - ep - uu * (1 - f) ≠ 0) (hne2 : x - ep ≠ 0) (hne3 : x - ep - uu ≠ 0) :
    1 / (x - ep - uu * f - uu ^ 2 * f * (1 - f) / (x - ep - uu * (1 - f))) = (1 - f) / (x - ep) + f / (x - ep - uu) := by
  grind

end TheTwoPolePropagatorOfThe
